import Mathlib

/-!
# Fourth-order triples energy of a model beryllium-like ion and its sensitivities

A model of B⁺ (1s²2s²) has Hartree–Fock orbitals 1s, 2s, three virtual 2p and a virtual s′. Its orbital-energy gaps are d = ε(2p) − ε(2s) and w = ε(s′) − ε(1s). Its only nonzero Coulomb integrals, up to index symmetry, are k = (2s 2p|2s 2p), x = (1s s′|2p 2p) and y = (1s s′|2s 2s).

The double excitations 2s² → 2p² have amplitude t = −k/(2d). Six triple excitations, each with matrix element W = 2t(x − y) and denominator D = −(w + 2d), give the fourth-order Møller–Plesset triples energy E4(T) = 6W²/D. Write M = k²(x − y)²/(d²(w + 2d)) = |E4(T)|/6.

For a nuclear-charge ratio z, the integrals and d are assumed to scale as z, and w as z². All variables are positive; each derivative holds the other parameters fixed.
-/

open Real

namespace FourthOrderTriplesEnergyOfA

/-- The sum 6W²/D over the six triple excitations equals −6k²(x − y)²/(d²(w + 2d)). -/
theorem triples_energy_closed_form (k d w x y : ℝ) (hk : 0 < k) (hd : 0 < d) (hw : 0 < w) (hx : 0 < x) (hy : 0 < y)
    (hne : -(w + 2 * d) ≠ 0) :
    6 * (2 * ((-k) / (2 * d)) * (x - y)) ^ 2 / (-(w + 2 * d)) = (-6) * k ^ 2 * (x - y) ^ 2 / (d ^ 2 * (w + 2 * d)) := by
  field_simp

/-- For the pair coupling k, the energy magnitude M satisfies k ∂M/∂k = 2M. -/
theorem sensitivity_to_pair_coupling (k d w x y : ℝ) (hk : 0 < k) (hd : 0 < d) (hw : 0 < w) (hx : 0 < x) (hy : 0 < y) :
    k * deriv (fun k ↦ k ^ 2 * (x - y) ^ 2 / (d ^ 2 * (w + 2 * d))) k = 2 * k ^ 2 * (x - y) ^ 2 / (d ^ 2 * (w + 2 * d)) := by
  have hder : HasDerivAt (fun k ↦ k ^ 2 * (x - y) ^ 2 / (d ^ 2 * (w + 2 * d))) _ k :=
    (((hasDerivAt_id' _).fun_pow 2).mul_const ((x - y) ^ 2)).div_const (d ^ 2 * (w + 2 * d))
  rw [hder.deriv]
  ring

/-- For the valence gap d, the energy magnitude M satisfies d ∂M/∂d = (−2 − 2d/(w + 2d)) M. -/
theorem sensitivity_to_valence_gap (k d w x y : ℝ) (hk : 0 < k) (hd : 0 < d) (hw : 0 < w) (hx : 0 < x) (hy : 0 < y) :
    d * deriv (fun d ↦ k ^ 2 * (x - y) ^ 2 / (d ^ 2 * (w + 2 * d))) d = ((-2) - 2 * d / (w + 2 * d)) * k ^ 2 * (x - y) ^ 2 / (d ^ 2 * (w + 2 * d)) := by
  have hder : HasDerivAt (fun d ↦ k ^ 2 * (x - y) ^ 2 / (d ^ 2 * (w + 2 * d))) _ d :=
    (hasDerivAt_const _ (k ^ 2 * (x - y) ^ 2)).fun_div (((hasDerivAt_id' _).fun_pow 2).fun_mul (((hasDerivAt_id' _).const_mul 2).const_add w)) (by positivity)
  rw [hder.deriv]
  field_simp
  ring

/-- For the core gap w, the energy magnitude M satisfies w ∂M/∂w = (−w/(w + 2d)) M. -/
theorem sensitivity_to_core_gap (k d w x y : ℝ) (hk : 0 < k) (hd : 0 < d) (hw : 0 < w) (hx : 0 < x) (hy : 0 < y) :
    w * deriv (fun w ↦ k ^ 2 * (x - y) ^ 2 / (d ^ 2 * (w + 2 * d))) w = (-w) / (w + 2 * d) * k ^ 2 * (x - y) ^ 2 / (d ^ 2 * (w + 2 * d)) := by
  have hder : HasDerivAt (fun w ↦ k ^ 2 * (x - y) ^ 2 / (d ^ 2 * (w + 2 * d))) _ w :=
    (hasDerivAt_const _ (k ^ 2 * (x - y) ^ 2)).fun_div (((hasDerivAt_id' _).add_const (2 * d)).const_mul (d ^ 2)) (by positivity)
  rw [hder.deriv]
  field_simp
  ring

/-- For the core coupling x to the 2p density, the energy magnitude M satisfies x ∂M/∂x = (−2x/(y − x)) M, provided x ≠ y. -/
theorem sensitivity_to_core_coupling_with_2p_density (k d w x y : ℝ) (hk : 0 < k) (hd : 0 < d) (hw : 0 < w) (hx : 0 < x) (hy : 0 < y)
    (hne : y - x ≠ 0) :
    x * deriv (fun x ↦ k ^ 2 * (x - y) ^ 2 / (d ^ 2 * (w + 2 * d))) x = (-2) * x / (y - x) * k ^ 2 * (x - y) ^ 2 / (d ^ 2 * (w + 2 * d)) := by
  have hder : HasDerivAt (fun x ↦ k ^ 2 * (x - y) ^ 2 / (d ^ 2 * (w + 2 * d))) _ x :=
    ((((hasDerivAt_id' _).sub_const y).fun_pow 2).const_mul (k ^ 2)).div_const (d ^ 2 * (w + 2 * d))
  rw [hder.deriv]
  field_simp
  ring

/-- For the core coupling y to the 2s density, the energy magnitude M satisfies y ∂M/∂y = (2y/(y − x)) M, provided x ≠ y. -/
theorem sensitivity_to_core_coupling_with_2s_density (k d w x y : ℝ) (hk : 0 < k) (hd : 0 < d) (hw : 0 < w) (hx : 0 < x) (hy : 0 < y)
    (hne : y - x ≠ 0) :
    y * deriv (fun y ↦ k ^ 2 * (x - y) ^ 2 / (d ^ 2 * (w + 2 * d))) y = 2 * y / (y - x) * k ^ 2 * (x - y) ^ 2 / (d ^ 2 * (w + 2 * d)) := by
  have hder : HasDerivAt (fun y ↦ k ^ 2 * (x - y) ^ 2 / (d ^ 2 * (w + 2 * d))) _ y :=
    ((((hasDerivAt_id' _).const_sub x).fun_pow 2).const_mul (k ^ 2)).div_const (d ^ 2 * (w + 2 * d))
  rw [hder.deriv]
  field_simp
  ring

/-- Scaling the integrals k, x, y and the valence gap d by z, and the core gap w by z², multiplies the energy magnitude M by (w + 2d)/(w + 2d/z). -/
theorem triples_energy_under_nuclear_charge_scaling (k d w x y z : ℝ) (hk : 0 < k) (hd : 0 < d) (hw : 0 < w) (hx : 0 < x) (hy : 0 < y)
    (hz : 0 < z) :
    (z * k) ^ 2 * (z * x - z * y) ^ 2 / ((z * d) ^ 2 * (z ^ 2 * w + 2 * z * d)) = (w + 2 * d) / (w + 2 * d / z) * k ^ 2 * (x - y) ^ 2 / (d ^ 2 * (w + 2 * d)) := by
  field_simp

end FourthOrderTriplesEnergyOfA
